import Mathlib

/-!
# Threshold Y content for polar versus monoclinic HfO₂, and the choice of reference for solution energies

Polar (o) and monoclinic (m) HfO₂ are compared at equal temperature, zero stress and equal Y cation fraction x. For dilute dopants, phase p has free energy per cation G_p = g_p + x(E_p + Δμ) − Ts(x). The configurational entropy s(x) is assumed equal in both phases and cancels. Here g_p is the undoped free energy per cation, E_p the solution energy per Y, and Δμ = μ(YO₁.₅) − μ(HfO₂) refers to reservoirs common to both phases. Referring each solution energy to its own host instead gives E′_p = E_p + g_p − μ(HfO₂).

In the theorems, gm is g_m, Eo is E_o, aa is a = g_o − g_m, bb is b = E_m − E_o, dm is Δμ, muh is μ(HfO₂), and xx is the threshold x* = a/b. All are taken to be positive.
-/

open Real

namespace ThresholdYContentForPolarVersus

/-- At the Y fraction x = a/b, the free energies per cation of the polar and monoclinic phases, with the common entropy term left out, are equal. -/
theorem free_energies_equal_at_threshold (aa bb gm Eo dm : ℝ) (haa : 0 < aa) (hbb : 0 < bb) (hgm : 0 < gm) (hEo : 0 < Eo)
    (hdm : 0 < dm) :
    gm + aa + aa / bb * (Eo + dm) - (gm + aa / bb * (Eo + bb + dm)) = 0 := by
  field_simp
  ring

/-- The solution energies referred to their own hosts differ by E′_m − E′_o = b − a. -/
theorem host_referenced_solution_energy_difference (aa bb gm Eo muh : ℝ) (haa : 0 < aa) (hbb : 0 < bb) (hgm : 0 < gm) (hEo : 0 < Eo)
    (hmuh : 0 < muh) :
    Eo + bb + gm - muh - (Eo + gm + aa - muh) = bb - aa := by
  ring

/-- The expression a/(a + E′_m − E′_o) in the host-referenced solution energies, with nonzero denominator, equals the threshold a/b. -/
theorem threshold_from_host_referenced_energies (aa bb gm Eo muh : ℝ) (haa : 0 < aa) (hbb : 0 < bb) (hgm : 0 < gm) (hEo : 0 < Eo)
    (hmuh : 0 < muh) (hne : aa + (Eo + bb + gm - muh) - (Eo + gm + aa - muh) ≠ 0) :
    aa / (aa + (Eo + bb + gm - muh) - (Eo + gm + aa - muh)) = aa / bb := by
  ring

/-- With b written as a + (a/x* − a) and x* ≠ 1, the ratio a/(b − a), which results from putting E′_m − E′_o in place of b in the threshold formula, equals x*/(1 − x*). -/
theorem threshold_formula_with_wrong_reference_gives_x_over_one_minus_x (aa xx : ℝ) (haa : 0 < aa) (hxx : 0 < xx) (hne : aa + (aa / xx - aa) - aa ≠ 0)
    (hne1 : 1 - xx ≠ 0) :
    aa / (aa + (aa / xx - aa) - aa) = xx / (1 - xx) := by
  grind

end ThresholdYContentForPolarVersus
